import Mathlib

/-!
# Silicon consumption in planar thermal oxidation

A flat silicon wafer oxidises in dry oxygen to a uniform SiO₂ film, and no silicon is lost or supplied from outside. nS is the number of silicon atoms per volume of silicon, nO the number of SiO₂ units per volume of oxide, and r = nO/nS. The interface between oxide and silicon moves into the wafer with velocity sdot; velocities are positive into the wafer.

Dissolved O₂ has the constant concentration Cs at the outer oxide surface. It diffuses with diffusivity Dd through the oxide of thickness xx, with the same flux at every depth, and reacts at the interface alone, with rate constant kk (first order in the O₂ concentration there). The growth constants are Ak = 2·Dd/kk and Bk = 2·Dd·Cs/nO. The time tt counts from the start of oxidation on bare silicon.
-/

open Real

namespace SiliconConsumptionInPlanarThermalOxidation

/-- If the oxide moves with velocity (1 − nS/nO)·sdot, the interface leaves behind as many silicon atoms in the oxide, per area and time, as it takes up from the wafer. -/
theorem oxide_velocity_satisfies_silicon_balance (nS nO sdot : ℝ) (hnS : 0 < nS) (hnO : 0 < nO) (hsdot : 0 < sdot) :
    nO * (sdot - (1 - nS / nO) * sdot) = nS * sdot := by
  field_simp
  ring

/-- If the O₂ concentration at the inner interface is Cs/(1 + kk·xx/Dd), the diffusion flux through the oxide equals the flux consumed by the reaction. -/
theorem diffusion_flux_eq_reaction_flux (xx Cs Dd kk : ℝ) (hxx : 0 < xx) (hCs : 0 < Cs) (hDd : 0 < Dd) (hkk : 0 < kk) :
    Dd * (Cs - Cs / (1 + kk * xx / Dd)) / xx = kk * Cs / (1 + kk * xx / Dd) := by
  field_simp
  ring

/-- The consumed silicon depth s = (r·Ak/2)·(√(1 + 4·Bk·tt/Ak²) − 1) grows at the rate ds/dtt = r²·Bk/(r·Ak + 2·s). -/
theorem consumed_depth_satisfies_rate_law (r Ak Bk tt : ℝ) (hr : 0 < r) (hAk : 0 < Ak) (hBk : 0 < Bk) (htt : 0 < tt)
    (hne : r * Ak + r * Ak * (√(1 + 4 * Bk * tt / Ak ^ 2) - 1) ≠ 0) :
    deriv (fun tt ↦ r * Ak / 2 * (√(1 + 4 * Bk * tt / Ak ^ 2) - 1)) tt = r ^ 2 * Bk / (r * Ak + r * Ak * (√(1 + 4 * Bk * tt / Ak ^ 2) - 1)) := by
  have hder : HasDerivAt (fun tt ↦ r * Ak / 2 * (√(1 + 4 * Bk * tt / Ak ^ 2) - 1)) _ tt :=
    ((((((hasDerivAt_id' _).const_mul (4 * Bk)).div_const (Ak ^ 2)).const_add 1).sqrt (by positivity)).sub_const 1).const_mul (r * Ak / 2)
  rw [hder.deriv]
  grind

end SiliconConsumptionInPlanarThermalOxidation
